import Mathlib

/-!
# Chemical vapour transport in a sealed tube: mass action and the balance of the transport agent

A solid A is carried along a sealed tube by the single reaction i A(s) + k B(g) ⇌ j C(g), where B is the transport agent. The gas is an ideal mixture of B and C at uniform total pressure P, in equilibrium with pure solid A at both ends.

In the theorems, xa is the mole fraction of C, so 1 − xa is that of B; jj and kk are the positive stoichiometric coefficients j of C and k of B; log is the natural logarithm.

With standard pressure p°, the law of mass action reads K = (P/p°)^(jj − kk) · xa^jj/(1 − xa)^kk. Each mole of C formed uses up kk/jj moles of B. The Stefan flow factor s = 1 − kk/jj is the ratio of the total molar flux to the flux of C in the steady state.
-/

open Real

namespace ChemicalVapourTransportInASealed

/-- For positive xa different from 1, the derivative with respect to xa of jj·log xa − kk·log(1 − xa), the logarithm of the composition factor in the law of mass action, is jj/xa + kk/(1 − xa). -/
theorem deriv_log_mass_action_quotient (xa jj kk : ℝ) (hxa : 0 < xa) (hjj : 0 < jj) (hkk : 0 < kk) (hne : 1 - xa ≠ 0) :
    deriv (fun xa ↦ jj * log xa - kk * log (1 - xa)) xa = jj / xa + kk / (1 - xa) := by
  have hder : HasDerivAt (fun xa ↦ jj * log xa - kk * log (1 - xa)) _ xa :=
    (((hasDerivAt_id' _).log (by positivity)).const_mul jj).fun_sub ((((hasDerivAt_id' _).const_sub 1).log hne).const_mul kk)
  rw [hder.deriv]
  ring

/-- Per mole of gas, the free transport agent 1 − xa and the agent used up in forming C, (kk/jj)·xa, add up to 1 − s·xa, where s = 1 − kk/jj. -/
theorem free_plus_consumed_agent_eq_one_sub_stefan_factor_mul_fraction (xa jj kk : ℝ) (hxa : 0 < xa) (hjj : 0 < jj) (hkk : 0 < kk) :
    1 - xa + kk / jj * xa = 1 - (1 - kk / jj) * xa := by
  ring

end ChemicalVapourTransportInASealed
